import Mathlib

/-!
# Shell filling in the Bohr atom: identities behind the Scott term

The Bohr atom has N non-interacting, nonrelativistic electrons obeying the Pauli principle in the potential −Z/r (Hartree units). Shell n holds 2n² states of energy −Z²/(2n²). In the ground state, Ks is the number of full shells and fs is the filled fraction of the next shell, so that

N = Ks(Ks + 1)(2Ks + 1)/3 + 2(Ks + 1)²fs.

The energy is E = −Z²(x − 1/2), where x = Ks + fs + 1/2. The symbol ys stands for (3N/2)^(1/3), and the Thomas–Fermi energy is −Z²ys. Relating x to ys expresses E through N and leads to the Scott term +Z²/2. For closed shells (fs = 0), x solves x³ − x/4 = ys³. The theorems are algebraic identities in which Ks, fs and ys are treated as positive real numbers.
-/

open Real

namespace ShellFillingInTheBohrAtom

/-- With Ks full shells and the next shell filled to the fraction fs, 3N/2 minus the cubic x³ − x/4 at x = Ks + fs + 1/2 equals fs(1 − fs)[3(Ks + 1/2) + fs + 1]. -/
theorem scaled_electron_number_minus_closed_shell_cubic (Ks fs : ℝ) (hKs : 0 < Ks) (hfs : 0 < fs) :
    3 / 2 * (Ks * (Ks + 1) * (2 * Ks + 1) / 3 + 2 * (Ks + 1) ^ 2 * fs) - ((Ks + fs + 1 / 2) ^ 3 - (Ks + fs + 1 / 2) / 4) = fs * (1 - fs) * (3 * (Ks + 1 / 2) + fs + 1) := by
  ring

/-- In terms of x = Ks + fs + 1/2, the electron number satisfies 3N/2 = x³ + [3fs(1 − fs) − 1/4]x + fs(1 − fs)(1 − 2fs). -/
theorem scaled_electron_number_as_cubic_in_shifted_shell_count (Ks fs : ℝ) (hKs : 0 < Ks) (hfs : 0 < fs) :
    3 / 2 * (Ks * (Ks + 1) * (2 * Ks + 1) / 3 + 2 * (Ks + 1) ^ 2 * fs) = (Ks + fs + 1 / 2) ^ 3 + (3 * fs * (1 - fs) - 1 / 4) * (Ks + fs + 1 / 2) + fs * (1 - fs) * (1 - 2 * fs) := by
  ring

/-- At the trial value x = ys + 1/(12ys), the closed-shell cubic x³ − x/4 exceeds ys³ by exactly 1/(12ys)³. -/
theorem closed_shell_cubic_at_trial_value (ys : ℝ) (hys : 0 < ys) :
    (ys + 1 / (12 * ys)) ^ 3 - (ys + 1 / (12 * ys)) / 4 = ys ^ 3 + 1 / (12 * ys) ^ 3 := by
  field_simp
  ring

end ShellFillingInTheBohrAtom
